import Mathlib

/-!
# Schottky diode: temperature coefficient and junction voltage

A Schottky diode carries a thermionic-emission current with ideality factor 1, far above saturation, through a series resistance independent of current. Barrier height and Richardson constant do not depend on temperature.

In the first theorem, t is the absolute temperature, j the current density, g the Richardson constant, b the specific series resistance at t, m the exponent in b ∝ t^m, and u = k/q, the Boltzmann constant over the elementary charge. The temperature coefficient of the forward voltage at fixed j is m·j·b/t − u·(2 + ln(g·t²/j)).

In the other theorems, va and vb are the forward voltages at the current densities ia and ib, at one temperature T, and u = kT/q is the thermal voltage. The specific series resistance inferred from them is (vb − va − u·ln(ib/ia))/(ib − ia). The junction voltage at ia is va minus ia times this resistance.
-/

open Real

namespace SchottkyDiodeTemperatureCoefficientAndJunction

/-- The temperature coefficient of the forward voltage changes with current density at the rate m·b/t + u/j, at fixed temperature. -/
theorem deriv_temperature_coefficient_wrt_current_density (t j g b u m : ℝ) (ht : 0 < t) (hj : 0 < j) (hg : 0 < g) (hb : 0 < b) (hu : 0 < u)
    (hm : 0 < m) :
    deriv (fun j ↦ m * j * b / t - u * (2 + log (g * t ^ 2 / j))) j = m * b / t + u / j := by
  have hder : HasDerivAt (fun j ↦ m * j * b / t - u * (2 + log (g * t ^ 2 / j))) _ j :=
    ((((hasDerivAt_id' _).const_mul m).mul_const b).div_const t).fun_sub (((((hasDerivAt_const _ (g * t ^ 2)).fun_div (hasDerivAt_id' _) (by positivity)).log (by positivity)).const_add 2).const_mul u)
  rw [hder.deriv]
  field_simp
  ring

/-- The derivative of the inferred junction voltage at ia with respect to the forward voltage va is ib/(ib − ia), with vb held fixed. -/
theorem deriv_junction_voltage_wrt_first_forward_voltage (u va vb ia ib : ℝ) (hu : 0 < u) (hva : 0 < va) (hvb : 0 < vb) (hia : 0 < ia)
    (hib : 0 < ib) (hne : ib - ia ≠ 0) :
    deriv (fun va ↦ va - ia * (vb - va - u * log (ib / ia)) / (ib - ia)) va = ib / (ib - ia) := by
  have hder : HasDerivAt (fun va ↦ va - ia * (vb - va - u * log (ib / ia)) / (ib - ia)) _ va :=
    (hasDerivAt_id' _).fun_sub (((((hasDerivAt_id' _).const_sub vb).sub_const (u * log (ib / ia))).const_mul ia).div_const (ib - ia))
  rw [hder.deriv]
  field_simp
  ring

/-- The derivative of the inferred junction voltage at ia with respect to the forward voltage vb is −ia/(ib − ia), with va held fixed. -/
theorem deriv_junction_voltage_wrt_second_forward_voltage (u va vb ia ib : ℝ) (hu : 0 < u) (hva : 0 < va) (hvb : 0 < vb) (hia : 0 < ia)
    (hib : 0 < ib) (hne : ib - ia ≠ 0) :
    deriv (fun vb ↦ va - ia * (vb - va - u * log (ib / ia)) / (ib - ia)) vb = (-ia) / (ib - ia) := by
  have hder : HasDerivAt (fun vb ↦ va - ia * (vb - va - u * log (ib / ia)) / (ib - ia)) _ vb :=
    (((((hasDerivAt_id' _).sub_const va).sub_const (u * log (ib / ia))).const_mul ia).div_const (ib - ia)).const_sub va
  rw [hder.deriv]
  ring

end SchottkyDiodeTemperatureCoefficientAndJunction
